import Mathlib

/-!
# Axial force of a comb drive at constant voltage

A comb drive has n moving fingers, each midway between two fixed fingers with a gap g on either side. The combs are perfect conductors with straight, parallel side walls, held at constant voltage v. The field fills the finger thickness th without varying across it. It is uniform midway along the overlap and zero at the trench floors ahead of the finger tips. Motion is axial, slow and lossless.

The gaps have permittivity ep. The overlap length of moving and fixed fingers is x, and b is an increase in it. The capacitance between the combs is C0 at the reference overlap x0 and Cx at overlap x. Fx is the electrostatic axial force on the moving comb, positive towards larger overlap. A spring with axial constant ks is relaxed at overlap x0, and u is the displacement from there towards larger overlap.
-/

open Real

namespace AxialForceOfACombDrive

/-- When the overlap grows by b at constant voltage, the work done by the source minus the change in field energy equals the axial force times b. -/
theorem source_work_sub_field_energy_change_eq_force_mul_displacement (x n ep th g v C0 b x0 Cx Fx : ℝ) (hx : 0 < x) (hn : 0 < n) (hep : 0 < ep) (hth : 0 < th)
    (hg : 0 < g) (hv : 0 < v) (hC0 : 0 < C0) (hb : 0 < b) (hx0 : 0 < x0)
    (eCx : Cx = C0 + 2 * n * ep * th * (x - x0) / g) (eFx : Fx = n * ep * th * v ^ 2 / g) :
    v ^ 2 * (C0 + 2 * n * ep * th * (x + b - x0) / g - Cx) - v ^ 2 / 2 * (C0 + 2 * n * ep * th * (x + b - x0) / g - Cx) = Fx * b := by
  subst eFx eCx
  ring

/-- The derivative of the field energy with respect to the overlap, taken at constant voltage, equals the axial force Fx = n·ep·th·v²/g. -/
theorem deriv_field_energy_at_constant_voltage_eq_axial_force (x n ep th g v C0 x0 Fx : ℝ) (hx : 0 < x) (hn : 0 < n) (hep : 0 < ep) (hth : 0 < th)
    (hg : 0 < g) (hv : 0 < v) (hC0 : 0 < C0) (hx0 : 0 < x0)
    (eFx : Fx = n * ep * th * v ^ 2 / g) :
    deriv (fun x ↦ v ^ 2 * (C0 + 2 * n * ep * th * (x - x0) / g) / 2) x = Fx := by
  subst eFx
  have hder : HasDerivAt (fun x ↦ v ^ 2 * (C0 + 2 * n * ep * th * (x - x0) / g) / 2) _ x :=
    ((((((hasDerivAt_id' _).sub_const x0).const_mul (2 * n * ep * th)).div_const g).const_add C0).const_mul (v ^ 2)).div_const 2
  rw [hder.deriv]
  ring

/-- At the displacement u = n·ep·th·v²/(ks·g), the derivative with respect to u of the spring energy minus the field energy, taken at constant voltage, is zero. -/
theorem deriv_spring_energy_sub_field_energy_eq_zero_at_equilibrium (n ep th g v C0 ks x0 : ℝ) (hn : 0 < n) (hep : 0 < ep) (hth : 0 < th) (hg : 0 < g)
    (hv : 0 < v) (hC0 : 0 < C0) (hks : 0 < ks) (hx0 : 0 < x0) :
    deriv (fun u ↦ ks * u ^ 2 / 2 - v ^ 2 / 2 * (C0 + 2 * n * ep * th * (x0 + u - x0) / g)) (n * ep * th * v ^ 2 / (ks * g)) = 0 := by
  have hder : HasDerivAt (fun u ↦ ks * u ^ 2 / 2 - v ^ 2 / 2 * (C0 + 2 * n * ep * th * (x0 + u - x0) / g)) _ (n * ep * th * v ^ 2 / (ks * g)) :=
    ((((hasDerivAt_id' _).fun_pow 2).const_mul ks).div_const 2).fun_sub (((((((hasDerivAt_id' _).const_add x0).sub_const x0).const_mul (2 * n * ep * th)).div_const g).const_add C0).const_mul (v ^ 2 / 2))
  rw [hder.deriv]
  grind

end AxialForceOfACombDrive
